import Mathlib

/-!
# Carrier profile in the base of a forward-biased p-i-n diode: slope and density at the edge

The base of a p-i-n diode fills −d ≤ x ≤ d and carries a steady forward current density J. It is quasi-neutral under high injection, with Boltzmann statistics and equal electron and hole densities p. Both carriers have the same constant diffusivity D_a and recombine with constant lifetime τ, so p″ = p/L_a² with L_a = √(D_aτ). The emitters are ideal: holes carry the whole current at x = −d and electrons at x = d, which requires dp/dx = ±J/(2qD_a) at x = ±d, with q the elementary charge.

In the theorems, u = d/L_a is the base half-width divided by the diffusion length, and y = x/d is the scaled position, with y = 1 at the n⁺ edge. The expression cosh(uy)/(u sinh u) is the carrier profile p/p₀, where p₀ = Jd/(2qD_a).
-/

open Real

namespace CarrierProfileInTheBaseOf

/-- For u > 0, the scaled carrier profile cosh(uy)/(u sinh u) has derivative 1 with respect to y at y = 1. This is the ideal-emitter condition dp/dx = J/(2qD_a) at x = d, in scaled form. -/
theorem scaled_carrier_profile_has_unit_slope_at_edge (u : ℝ) (hu : 0 < u) :
    deriv (fun y ↦ cosh (u * y) / (u * sinh u)) 1 = 1 := by
  have hder : HasDerivAt (fun y ↦ cosh (u * y) / (u * sinh u)) _ 1 :=
    ((hasDerivAt_id' _).const_mul u).cosh.div_const (u * sinh u)
  rw [hder.deriv]
  field_simp

/-- For u > 0, the scaled carrier profile takes the value 1/(u tanh u) at y = 1, so the density at the base edge x = d is p₀/(u tanh u). -/
theorem scaled_edge_density_eq_inv_u_tanh_u (u : ℝ) (hu : 0 < u) :
    cosh (u * 1) / (u * sinh u) = 1 / (u * tanh u) := by
  rw [Real.tanh_eq_sinh_div_cosh]
  field_simp

end CarrierProfileInTheBaseOf
